import Mathlib

/-!
# Fringe-field coordinates and underlap screening in a nanosheet transistor

A thin undoped silicon sheet lies between two identical gates. An ungated length, the underlap, separates each gate edge from the doped source or drain. Mobile charge is neglected.

The spacer beside the gate is described by coordinates u and v. The distance from the gate edge into the underlap is s = t·sinh u·cos v, and the height above the silicon surface is η = t·cosh u·sin v, where t is the gate-oxide thickness. The silicon surface is v = 0 and the gate sidewall is v = π/2.

In the sheet, w is the length of one underlap. The natural length l sets the decay exp(−x/l) of the source disturbance with distance x under the gate, and is here taken to be the same in the underlap. For a gate much longer than l, the underlap then divides the source and drain amplitudes by cosh(w/l) + sinh(w/l).
-/

open Real

namespace FringeFieldCoordinatesAndUnderlapScreening

/-- The derivative of the distance s with respect to u equals the derivative of the height η with respect to v. This is the first Cauchy–Riemann equation for the spacer coordinates. -/
theorem deriv_distance_u_eq_deriv_height_v (t u v : ℝ) (ht : 0 < t) (hu : 0 < u) (hv : 0 < v) :
    deriv (fun u ↦ t * sinh u * cos v) u = deriv (fun v ↦ t * cosh u * sin v) v := by
  have hder1 : HasDerivAt (fun u ↦ t * sinh u * cos v) _ u :=
    ((hasDerivAt_id' _).sinh.const_mul t).mul_const (cos v)
  have hder2 : HasDerivAt (fun v ↦ t * cosh u * sin v) _ v :=
    (hasDerivAt_id' _).sin.const_mul (t * cosh u)
  rw [hder1.deriv, hder2.deriv]
  ring

/-- The derivative of the distance s with respect to v is minus the derivative of the height η with respect to u. This is the second Cauchy–Riemann equation for the spacer coordinates. -/
theorem deriv_distance_v_eq_neg_deriv_height_u (t u v : ℝ) (ht : 0 < t) (hu : 0 < u) (hv : 0 < v) :
    deriv (fun v ↦ t * sinh u * cos v) v = -deriv (fun u ↦ t * cosh u * sin v) u := by
  have hder1 : HasDerivAt (fun v ↦ t * sinh u * cos v) _ v :=
    (hasDerivAt_id' _).cos.const_mul (t * sinh u)
  have hder2 : HasDerivAt (fun u ↦ t * cosh u * sin v) _ u :=
    ((hasDerivAt_id' _).cosh.const_mul t).mul_const (sin v)
  rw [hder1.deriv, hder2.deriv]
  ring

/-- With the same natural length l in the underlap and under the gate, the divisor cosh(w/l) + sinh(w/l) equals exp(w/l). -/
theorem underlap_divisor_eq_exp_of_equal_natural_lengths (w l : ℝ) (hw : 0 < w) (hl : 0 < l) :
    cosh (w / l) + sinh (w / l) = exp (w / l) := by
  norm_num

end FringeFieldCoordinatesAndUnderlapScreening
